# In the Hubbard dimer with hopping t > 0, the static fourth-order response changes sign at U = 2t√(√5−2) and reaches its maximum, a positive value, at a finite U above it

Put two electrons in a singlet on two sites, with hopping $t>0$ and on-site repulsion $U$, and apply a static field along the bond. Let $F$ be charge times bond length times field strength, which is an energy. The ground-state energy then contains a term $-gF^4$, where $g$ is the fourth-order response. Two contributions compete in it: a positive one that passes through the upper even singlet, and a negative one that involves only the ground state and the odd singlet.

At $U=0$ they give
$$g=\frac{1}{64t^3}-\frac{1}{32t^3}=-\frac{1}{64t^3}.$$
At $U=3t$ they give
$$g=\frac{1}{500t^3}-\frac{1}{1600t^3}=\frac{11}{8000t^3}.$$
Repulsion removes ionic character from the ground state. The negative term contains the square of that ionic weight, so it loses more than the positive one, and the sign changes.

For this two-site, two-electron model of a diradical at fixed $t$, the second hyperpolarizability, taken with its sign, has its maximum at a finite repulsion. This is not the strongest response in magnitude: for $U>0$ the positive term stays below $1/(64t^3)$, so the peak is smaller than the size of the negative response at $U=0$.

## The matrices and the quantities built from them

```lean
import Mathlib

open Matrix Filter Topology

namespace HubbardDimerHyperpolarizability

noncomputable section

/-- Singlet Hamiltonian of the Hubbard dimer in the basis covalent, even ionic, odd ionic. -/
def H (t U : ℝ) : Matrix (Fin 3) (Fin 3) ℝ := !![0, -2 * t, 0; -2 * t, U, 0; 0, 0, U]
```

`H t U` is a real $3\times3$ matrix, written row by row. Lean numbers the basis states from zero: 0 is covalent, 1 even ionic, 2 odd ionic. Triplets, intersite repulsion and nuclear motion are left out.

```lean
/-- Dipole operator along the bond, in units of charge times bond length: it couples the even
and the odd ionic state. -/
def D : Matrix (Fin 3) (Fin 3) ℝ := !![0, 0, 0; 0, 0, 1; 0, 1, 0]
```

With both electrons on one site, the dipole is plus or minus one charge times bond length. Between the even and odd ionic combinations this gives a matrix element of 1.

```lean
/-- Energy difference between the two even singlets. -/
def R (t U : ℝ) : ℝ := √(U ^ 2 + 16 * t ^ 2)
```

$R=\sqrt{U^2+16t^2}$ separates the two even singlets, whose energies are $(U\mp R)/2$.

```lean
/-- Excitation energy from the lower even singlet, at `(U - R) / 2`, to the odd one, at `U`. -/
def E₁ (t U : ℝ) : ℝ := (U + R t U) / 2
```

The odd singlet lies at $U$, so its excitation energy is $E_1=U-(U-R)/2=(U+R)/2$.

```lean
/-- Squared transition dipole between the lower even singlet and the odd one, for `t > 0`. -/
def a (t U : ℝ) : ℝ := (1 - U / R t U) / 2

/-- Squared transition dipole between the upper even singlet and the odd one, for `t > 0`. -/
def b (t U : ℝ) : ℝ := (1 + U / R t U) / 2
```

These are $a=(1-U/R)/2$ and $b=(1+U/R)/2$. They are defined by formula here and identified as squared dipole elements below.

```lean
/-- Static fourth-order response as a sum over states, for `t > 0`. -/
def response (t U : ℝ) : ℝ :=
  a t U * b t U / (E₁ t U ^ 2 * R t U) - a t U ^ 2 / E₁ t U ^ 3
```

This is the $g$ of the opening:
$$g=\frac{ab}{E_1^2R}-\frac{a^2}{E_1^3}.$$
In the convention $E=E_0-\tfrac12\alpha F^2-\tfrac1{24}\gamma F^4$, it equals $\gamma/24$.

```lean
/-- The repulsion `2t √(√5 - 2)`. -/
def thresholdU (t : ℝ) : ℝ := 2 * t * √(√5 - 2)
```

Call this repulsion $c=2t\sqrt{\sqrt5-2}\approx0.97\,t$.

## From eigenvectors to dipole squares

```lean
/-- For `t > 0` the splitting `R` satisfies `R² = U² + 16t²`, is positive and exceeds `|U|`,
and the excitation energy `E₁` is positive. -/
theorem R_spec {t : ℝ} (ht : 0 < t) (U : ℝ) :
    R t U ^ 2 = U ^ 2 + 16 * t ^ 2 ∧ 0 < R t U ∧ |U| < R t U ∧ 0 < E₁ t U := by
  have h : R t U ^ 2 = U ^ 2 + 16 * t ^ 2 := Real.sq_sqrt (by positivity)
  have h0 : 0 ≤ R t U := Real.sqrt_nonneg _
  have ht2 := pow_pos ht 2
  have hU : |U| < R t U := abs_lt_of_sq_lt_sq (by rw [h]; linarith) h0
  refine ⟨h, lt_of_le_of_lt (abs_nonneg U) hU, hU, ?_⟩
  have := (abs_lt.mp hU).1
  unfold E₁
  linarith
```

In a theorem, the hypotheses stand before the colon and the claim after it; `∧` means "and". Here `ht` is the assumption $t>0$, meaning that the sites are coupled, while $U$ may be any real number, including an attraction.

Squaring the root gives $R^2=U^2+16t^2>U^2$, hence $R>|U|$ and $E_1>0$.

```lean
/-- For `t > 0` the dipole squares times the splitting are `(R - U) / 2` and `(U + R) / 2`. -/
theorem dipole_mul_R {t : ℝ} (ht : 0 < t) (U : ℝ) :
    a t U * R t U = (R t U - U) / 2 ∧ b t U * R t U = (U + R t U) / 2 := by
  have h : U / R t U * R t U = U := div_mul_cancel₀ U (R_spec ht U).2.1.ne'
  unfold a b
  constructor
  · linear_combination -(1 / 2) * h
  · linear_combination (1 / 2) * h
```

Multiplying the definitions by $R$ gives $aR=(R-U)/2$ and $bR=(U+R)/2$. The tactic `linear_combination` proves an equation by adding multiples of known ones, and it does most of the algebra from here on.

```lean
/-- For `t > 0`, a normalised eigenvector of the dimer with energy `(U - R) / 2` has squared
dipole element `a` with the odd ionic state, and one with energy `(U + R) / 2` has `b`. -/
theorem dipole_sq {t : ℝ} (ht : 0 < t) (U : ℝ) (v : Fin 3 → ℝ) (hn : v ⬝ᵥ v = 1) :
    (H t U *ᵥ v = ((U - R t U) / 2) • v → (v ⬝ᵥ (D *ᵥ ![0, 0, 1])) ^ 2 = a t U) ∧
    (H t U *ᵥ v = ((U + R t U) / 2) • v → (v ⬝ᵥ (D *ᵥ ![0, 0, 1])) ^ 2 = b t U) := by
  obtain ⟨-, hR, hU, -⟩ := R_spec ht U
  obtain ⟨hU1, hU2⟩ := abs_lt.mp hU
  obtain ⟨ha, hb⟩ := dipole_mul_R ht U
  have hd : v ⬝ᵥ (D *ᵥ ![0, 0, 1]) = v 1 := by
    simp [D, Matrix.mulVec, dotProduct, Fin.sum_univ_three]
  have hn' : v 0 * v 0 + v 1 * v 1 + v 2 * v 2 = 1 := by
    simpa [dotProduct, Fin.sum_univ_three] using hn
  -- the eigenvalue equation fixes the ionic weight
  have key : ∀ E : ℝ, E ≠ U → H t U *ᵥ v = E • v → v 1 ^ 2 * (2 * E - U) = E := by
    intro E hE h
    have h0 : -2 * t * v 1 = E * v 0 := by
      simpa [H, Matrix.mulVec, dotProduct, Fin.sum_univ_three] using congrFun h 0
    have h1 : -2 * t * v 0 + U * v 1 = E * v 1 := by
      simpa [H, Matrix.mulVec, dotProduct, Fin.sum_univ_three] using congrFun h 1
    have h2 : U * v 2 = E * v 2 := by
      simpa [H, Matrix.mulVec, dotProduct, Fin.sum_univ_three] using congrFun h 2
    have h3 : (E - U) * v 2 = 0 := by linear_combination -h2
    have h4 : v 2 = 0 := (mul_eq_zero.mp h3).resolve_left (sub_ne_zero.2 hE)
    rw [h4] at hn'
    linear_combination v 0 * h0 - v 1 * h1 + E * hn'
  rw [hd]
  constructor <;> intro h <;> apply mul_right_cancel₀ hR.ne'
  · have k := key _ (by intro h'; linarith) h
    linear_combination -k - ha
  · have k := key _ (by intro h'; linarith) h
    linear_combination k - hb
```

The symbol `*ᵥ` applies a matrix to a vector, `⬝ᵥ` is the dot product, and `![0, 0, 1]` is the odd ionic state. The theorem takes any normalised real eigenvector $v$ at one of the two even energies. Its dipole element with the odd state is $v_1$. The eigenvalue equations are
$$-2tv_1=Ev_0,\qquad -2tv_0+Uv_1=Ev_1,\qquad Uv_2=Ev_2.$$
Since $E\ne U$, the last gives $v_2=0$. Multiply the first by $v_0$ and the second by $v_1$, subtract, and use $v_0^2+v_1^2=1$:
$$v_1^2(2E-U)=E.$$
This is `key`. For $E=(U-R)/2$ it gives $v_1^2=(R-U)/(2R)=a$, and for $E=(U+R)/2$ it gives $b$.

## The response as a coefficient of the energy

```lean
/-- For `t > 0`, the energy `(U - R)/2 - (a/E₁) F² - response · F⁴` solves the secular equation
of the dimer in a static field `F` up to a remainder of order `F⁶`. -/
theorem energy_in_field {t : ℝ} (ht : 0 < t) (U : ℝ) :
    ∃ q : ℝ → ℝ, Continuous q ∧ ∀ F : ℝ,
      (H t U - F • D - ((U - R t U) / 2 - a t U / E₁ t U * F ^ 2 - response t U * F ^ 4) •
        (1 : Matrix (Fin 3) (Fin 3) ℝ)).det = F ^ 6 * q F := by
  obtain ⟨hR2, hR, -, hE⟩ := R_spec ht U
  have hR0 := hR.ne'
  have hE0 := hE.ne'
  have hdet : ∀ F x : ℝ, (H t U - F • D - x • (1 : Matrix (Fin 3) (Fin 3) ℝ)).det
      = -x * ((U - x) ^ 2 - F ^ 2) - 4 * t ^ 2 * (U - x) := by
    intro F x
    simp [H, D, Matrix.det_fin_three]
    ring
  -- the conditions at second and fourth order in the field
  have h1 : a t U / E₁ t U * E₁ t U * R t U + (U - R t U) / 2 = 0 := by
    rw [div_mul_cancel₀ _ hE0]
    linear_combination (dipole_mul_R ht U).1
  have h2 : response t U * E₁ t U * R t U + (a t U / E₁ t U) ^ 2 * (E₁ t U + R t U)
      - a t U / E₁ t U = 0 := by
    have hab : b t U = 1 - a t U := by unfold a b; ring
    unfold response
    rw [hab]
    field_simp
    ring
  generalize a t U / E₁ t U = p at h1 h2 ⊢
  generalize response t U = g at h2 ⊢
  have hE' : E₁ t U = (U + R t U) / 2 := rfl
  rw [hE'] at h1 h2
  refine ⟨fun F => ((U + R t U) / 2 + R t U) * (2 * p * g + g ^ 2 * F ^ 2) - g
    + (p + g * F ^ 2) ^ 3, by fun_prop, fun F => ?_⟩
  rw [hdet]
  linear_combination F ^ 2 * h1 + F ^ 4 * h2
    + ((U + R t U) / 2 + p * F ^ 2 + g * F ^ 4) / 4 * hR2
```

The theorem inserts the trial energy $x=E_0-pF^2-gF^4$, with $E_0=(U-R)/2$ and $p=a/E_1$, into the secular determinant of $H-FD$. The result is $F^6q(F)$ with $q$ continuous, so the remainder really is of order $F^6$ near zero field.

Write $\delta=pF^2+gF^4$. Then $U-x=E_1+\delta$, and with $4t^2=-E_0E_1$ and $E_1-E_0=R$ the determinant becomes
$$\delta(E_1+\delta)(R+\delta)+F^2(E_0-\delta).$$
The coefficients of $F^2$ and $F^4$ vanish when
$$pE_1R+E_0=0,\qquad gE_1R+p^2(E_1+R)-p=0.$$
These are `h1` and `h2`. The first holds because $aR=(R-U)/2$. Solving the second with $b=1-a$ returns the sum over states. The remaining terms form the explicit $q$ in the code.

Because $E_0$ is a simple eigenvalue at zero field, the true ground-state energy has this same expansion through $F^4$, a consequence that the theorem leaves to the reader.

In a finite-field calculation, one diagonalises $H-FD$ at fields $0$, $F$ and $2F$ and combines the ground-state energies so that the quadratic term cancels:
$$g\approx-\frac{E(2F)-4E(F)+3E(0)}{12F^4},$$
with an error of order $F^2$.

## Where the sign changes

```lean
/-- For `t > 0` the response equals `4t² (U R - 4t²) / (R³ E₁⁴)`. -/
theorem response_eq {t : ℝ} (ht : 0 < t) (U : ℝ) :
    response t U = 4 * t ^ 2 * (U * R t U - 4 * t ^ 2) / (R t U ^ 3 * E₁ t U ^ 4) := by
  obtain ⟨hR2, hR, -, hE⟩ := R_spec ht U
  obtain ⟨ha, hb⟩ := dipole_mul_R ht U
  have hR0 := hR.ne'
  have hE0 := hE.ne'
  have hE' : E₁ t U = (U + R t U) / 2 := rfl
  have ha' : a t U = 4 * t ^ 2 / (R t U * E₁ t U) := by
    rw [eq_div_iff (mul_ne_zero hR0 hE0)]
    linear_combination E₁ t U * ha + (R t U - U) / 2 * hE' + (1 / 4) * hR2
  have hb' : b t U = E₁ t U / R t U := by
    rw [eq_div_iff hR0, hb, hE']
  have key : E₁ t U ^ 3 - 4 * t ^ 2 * R t U = E₁ t U * (U * R t U - 4 * t ^ 2) := by
    rw [hE']
    linear_combination (R t U - U) / 8 * hR2
  calc response t U
      = 4 * t ^ 2 * (E₁ t U ^ 3 - 4 * t ^ 2 * R t U) / (R t U ^ 3 * E₁ t U ^ 5) := by
        unfold response
        rw [ha', hb']
        field_simp
    _ = _ := by
        rw [key]
        field_simp
```

From $(R-U)E_1/2=4t^2$ follow $a=4t^2/(RE_1)$ and $b=E_1/R$. Hence
$$g=\frac{4t^2}{R^3E_1^2}-\frac{16t^4}{R^2E_1^5}=\frac{4t^2(E_1^3-4t^2R)}{R^3E_1^5}.$$
The identity `key`, $E_1^3-4t^2R=E_1(UR-4t^2)$, cancels one factor of $E_1$:
$$g=\frac{4t^2(UR-4t^2)}{R^3E_1^4}.$$
The `calc` block sets out this chain of equalities.

```lean
/-- For `t > 0` the response is negative below `U = 2t √(√5 - 2)`, zero there and positive
above. -/
theorem response_sign {t : ℝ} (ht : 0 < t) (U : ℝ) :
    (U < thresholdU t → response t U < 0) ∧ (U = thresholdU t → response t U = 0) ∧
    (thresholdU t < U → 0 < response t U) := by
  obtain ⟨hR2, hR, -, hE⟩ := R_spec ht U
  have hw : √5 ^ 2 = (5 : ℝ) := Real.sq_sqrt (by norm_num)
  have hw2 : 0 < √5 - 2 := by nlinarith [Real.sqrt_nonneg 5]
  have hs : √(√5 - 2) ^ 2 = √5 - 2 := Real.sq_sqrt hw2.le
  have hs4 : √(√5 - 2) ^ 4 + 4 * √(√5 - 2) ^ 2 = 1 := by
    linear_combination (√(√5 - 2) ^ 2 + √5 + 2) * hs + hw
  have hc0 : 0 < thresholdU t := mul_pos (by linarith) (Real.sqrt_pos.2 hw2)
  have hc : thresholdU t ^ 4 + 16 * t ^ 2 * thresholdU t ^ 2 = 16 * t ^ 4 := by
    unfold thresholdU
    linear_combination 16 * t ^ 4 * hs4
  generalize thresholdU t = c at hc0 hc ⊢
  rcases le_or_gt U 0 with hU | hU
  · -- without repulsion the numerator is negative
    have hneg : response t U < 0 := by
      rw [response_eq ht U]
      apply div_neg_of_neg_of_pos _ (by positivity)
      apply mul_neg_of_pos_of_neg (by positivity)
      have := mul_nonpos_of_nonpos_of_nonneg hU hR.le
      have := pow_pos ht 2
      linarith
    exact ⟨fun _ => hneg, fun h => by linarith, fun h => by linarith⟩
  · -- with repulsion the response is a positive multiple of `U - c`
    have hfac : U * R t U - 4 * t ^ 2
        = (U + c) * (U ^ 2 + c ^ 2 + 16 * t ^ 2) / (U * R t U + 4 * t ^ 2) * (U - c) := by
      have hne : U * R t U + 4 * t ^ 2 ≠ 0 := by positivity
      rw [div_mul_eq_mul_div, eq_div_iff hne]
      linear_combination U ^ 2 * hR2 + hc
    obtain ⟨k, hk, hkU⟩ : ∃ k : ℝ, 0 < k ∧ response t U = k * (U - c) := by
      refine ⟨4 * t ^ 2 / (R t U ^ 3 * E₁ t U ^ 4) *
        ((U + c) * (U ^ 2 + c ^ 2 + 16 * t ^ 2) / (U * R t U + 4 * t ^ 2)), by positivity, ?_⟩
      rw [response_eq ht U, hfac]
      ring
    rw [hkU]
    exact ⟨fun h => mul_neg_of_pos_of_neg hk (sub_neg.2 h), fun h => by rw [h]; ring,
      fun h => mul_pos hk (sub_pos.2 h)⟩
```

The arrows `→` read "implies". Only the sign of $UR-4t^2$ matters, and for $U\le0$ it is negative. For $U>0$, multiply by the positive number $UR+4t^2$:
$$U^2R^2-16t^4=U^4+16t^2U^2-16t^4.$$
The threshold satisfies $c^4+16t^2c^2=16t^4$, because $s=\sqrt5-2$ solves $s^2+4s=1$. Therefore
$$UR-4t^2=\frac{(U+c)(U^2+c^2+16t^2)}{UR+4t^2}\,(U-c).$$
This is `hfac`. Everything multiplying $U-c$ is positive, so $g$ has the sign of $U-c$.

## Decay and the maximum

```lean
/-- For `t > 0` and `U > 0` the response is at most `4t² / U⁵`. -/
theorem response_le {t U : ℝ} (ht : 0 < t) (hU : 0 < U) :
    response t U ≤ 4 * t ^ 2 / U ^ 5 := by
  obtain ⟨-, hR, hUR, hE⟩ := R_spec ht U
  have h1 : U ≤ R t U := (abs_lt.mp hUR).2.le
  have h2 : U ≤ E₁ t U := by unfold E₁; linarith
  have h3 : U * R t U - 4 * t ^ 2 ≤ R t U * R t U := by
    nlinarith [mul_nonneg hR.le (sub_nonneg.2 h1), sq_nonneg t]
  calc response t U
      = 4 * t ^ 2 * (U * R t U - 4 * t ^ 2) / (R t U ^ 3 * E₁ t U ^ 4) := response_eq ht U
    _ ≤ 4 * t ^ 2 * (R t U * R t U) / (R t U ^ 3 * E₁ t U ^ 4) := by gcongr
    _ = 4 * t ^ 2 / (R t U * E₁ t U ^ 4) := by field_simp
    _ ≤ 4 * t ^ 2 / (U * U ^ 4) := by gcongr
    _ = 4 * t ^ 2 / U ^ 5 := by ring
```

For $U>0$, both $R$ and $E_1$ are at least $U$, and $UR-4t^2\le R^2$. So
$$g\le\frac{4t^2}{RE_1^4}\le\frac{4t^2}{U^5}.$$
The tactic `gcongr` carries out such term-by-term comparisons.

```lean
/-- For fixed `t > 0` the response tends to zero as the repulsion grows. -/
theorem response_tendsto {t : ℝ} (ht : 0 < t) : Tendsto (response t) atTop (𝓝 0) := by
  have hlim : Tendsto (fun U : ℝ => 4 * t ^ 2 / U ^ 5) atTop (𝓝 0) :=
    tendsto_const_nhds.div_atTop (tendsto_pow_atTop (by norm_num))
  refine tendsto_of_tendsto_of_tendsto_of_le_of_le' tendsto_const_nhds hlim ?_ ?_
  · filter_upwards [eventually_gt_atTop (thresholdU t)] with U hU
    exact ((response_sign ht U).2.2 hU).le
  · filter_upwards [eventually_gt_atTop 0] with U hU
    exact response_le ht hU
```

`Tendsto (response t) atTop (𝓝 0)` says that $g\to0$ as $U\to\infty$ at fixed $t$. Above $c$ the response lies between $0$ and $4t^2/U^5$, and both bounds tend to zero.

```lean
/-- For fixed `t > 0` the response attains its largest value over all `U`, which is positive,
at a finite repulsion above `2t √(√5 - 2)`. -/
theorem response_peak {t : ℝ} (ht : 0 < t) :
    ∃ V, thresholdU t < V ∧ 0 < response t V ∧ ∀ U, response t U ≤ response t V := by
  have hRc : Continuous (fun U => R t U) := by unfold R; fun_prop
  have hEc : Continuous (fun U => E₁ t U) := (continuous_id.add hRc).div_const 2
  have hcont : Continuous (response t) := by
    rw [funext (response_eq ht)]
    exact (continuous_const.mul ((continuous_id.mul hRc).sub continuous_const)).div
      ((hRc.pow 3).mul (hEc.pow 4)) (fun U => mul_ne_zero
        (pow_ne_zero 3 (R_spec ht U).2.1.ne') (pow_ne_zero 4 (R_spec ht U).2.2.2.ne'))
  have hm : 0 < response t (thresholdU t + 1) := (response_sign ht _).2.2 (by linarith)
  -- far out the response lies below a value already reached
  obtain ⟨M, hM⟩ := eventually_atTop.1 ((response_tendsto ht).eventually_lt_const hm)
  have hmem : thresholdU t + 1 ∈ Set.Icc (thresholdU t) (max M (thresholdU t + 1)) :=
    ⟨by linarith, le_max_right _ _⟩
  obtain ⟨V, hV, hmax⟩ := isCompact_Icc.exists_isMaxOn ⟨_, hmem⟩ hcont.continuousOn
  have hle := isMaxOn_iff.1 hmax _ hmem
  have hpos : 0 < response t V := lt_of_lt_of_le hm hle
  refine ⟨V, lt_of_le_of_ne hV.1 ?_, hpos, fun U => ?_⟩
  · intro h
    exact hpos.ne' ((response_sign ht V).2.1 h.symm)
  · rcases lt_or_ge U (thresholdU t) with h | h
    · exact ((response_sign ht U).1 h).le.trans hpos.le
    · rcases le_total U (max M (thresholdU t + 1)) with h' | h'
      · exact isMaxOn_iff.1 hmax U ⟨h, h'⟩
      · exact (hM U ((le_max_left _ _).trans h')).le.trans hle

end

end HubbardDimerHyperpolarizability
```

The symbol `∃` reads "there is": some $V>c$ has $g(V)>0$ and $g(U)\le g(V)$ for every real $U$.

The response is continuous, since the denominator $R^3E_1^4$ never vanishes. It is positive at $c+1$, and beyond some $M$ it stays below that value. On the closed interval from $c$ to the larger of $M$ and $c+1$, a continuous function attains its maximum, at $V$ say. This maximum is positive, so $V\ne c$. Below $c$ the response is negative, and beyond the interval it is smaller than $g(c+1)$, so $V$ is a maximum over all $U$. The theorem gives neither a formula for $V$ nor its uniqueness.

```lean
#print axioms HubbardDimerHyperpolarizability.dipole_sq
#print axioms HubbardDimerHyperpolarizability.energy_in_field
#print axioms HubbardDimerHyperpolarizability.response_peak
```

```
'HubbardDimerHyperpolarizability.dipole_sq' depends on axioms: [propext, Classical.choice, Quot.sound]
'HubbardDimerHyperpolarizability.energy_in_field' depends on axioms: [propext, Classical.choice, Quot.sound]
'HubbardDimerHyperpolarizability.response_peak' depends on axioms: [propext, Classical.choice, Quot.sound]
```
